import Mathlib

/-!
# Algebra and calculus steps for the fixed-node variational theorem

The fixed-node energy lies between the fermionic ground-state energy and the trial function's variational energy, for a local, stable Hamiltonian. Four supporting steps follow, in atomic units.

Coulomb stability: x is an interparticle distance and dl a positive parameter.

Symmetrising within a nodal pocket uses a root mean square, illustrated by the sample functions f1 = x·exp(−x) and f2 = sin x + 2 of a coordinate x.

Imaginary-time projection is illustrated by energies −1, 1, 2 with initial weights 1/5, 1/2, 3/10, each multiplied by exp(−tau·energy) at time tau. Zt is the total weight, Emix the mean (mixed) energy and Esq the mean squared energy.

In H₂ with nuclei at z = ±1, an electron has cylindrical coordinates rho, z and distances rp, rm from the nuclei at −1, +1 respectively. Its spheroidal coordinates are xi = (rp + rm)/2 and et = (rp − rm)/2.
-/

open Real

namespace AlgebraAndCalculusStepsForThe

/-- For positive x and dl, the difference between dl/x² + 1/(4·dl) and the Coulomb term 1/x equals dl times the square of 1/x − 1/(2·dl). -/
theorem coulomb_bound_gap_eq_weighted_square (x dl : ℝ) (hx : 0 < x) (hdl : 0 < dl) :
    dl / x ^ 2 - 1 / x + 1 / (4 * dl) = dl * (1 / x - 1 / (2 * dl)) ^ 2 := by
  field_simp
  ring

/-- For the two sample functions at x > 0, the mean of their squared derivatives minus the squared derivative of their root mean square equals (f1·f2′ − f2·f1′)² / (2(f1² + f2²)). Primes denote derivatives with respect to x. -/
theorem sample_rms_squared_derivative_deficit (x f1 f2 : ℝ) (hx : 0 < x) (hne : 2 * (f1 ^ 2 + f2 ^ 2) ≠ 0) (ef1 : f1 = x * exp (-x))
    (ef2 : f2 = sin x + 2) :
    ((deriv (fun x ↦ x * exp (-x)) x) ^ 2 + (deriv (fun x ↦ sin x + 2) x) ^ 2) / 2 - (deriv (fun x ↦ √(((x * exp (-x)) ^ 2 + (sin x + 2) ^ 2) / 2)) x) ^ 2 = (f1 * deriv (fun x ↦ sin x + 2) x - f2 * deriv (fun x ↦ x * exp (-x)) x) ^ 2 / (2 * (f1 ^ 2 + f2 ^ 2)) := by
  subst ef2 ef1
  have hder1 : HasDerivAt (fun x ↦ x * exp (-x)) _ x :=
    (hasDerivAt_id' _).fun_mul (hasDerivAt_id' _).fun_neg.exp
  have hder2 : HasDerivAt (fun x ↦ sin x + 2) _ x :=
    (hasDerivAt_id' _).sin.add_const 2
  have hder3 : HasDerivAt (fun x ↦ √(((x * exp (-x)) ^ 2 + (sin x + 2) ^ 2) / 2)) _ x :=
    (((((hasDerivAt_id' _).fun_mul (hasDerivAt_id' _).fun_neg.exp).fun_pow 2).fun_add (((hasDerivAt_id' _).sin.add_const 2).fun_pow 2)).div_const 2).sqrt (by positivity)
  rw [hder1.deriv, hder2.deriv, hder3.deriv]
  field_simp
  rw [Real.sq_sqrt (by positivity)]
  ring

/-- For the three-level example at tau > 0, the derivative of the mixed energy with respect to imaginary time tau equals minus the energy variance Esq − Emix². -/
theorem three_level_mixed_energy_deriv_eq_neg_variance (tau Zt Emix Esq : ℝ) (htau : 0 < tau)
    (eZt : Zt = exp tau / 5 + exp (-tau) / 2 + 3 * exp ((-2) * tau) / 10)
    (eEmix : Emix = ((-exp tau) / 5 + exp (-tau) / 2 + 6 * exp ((-2) * tau) / 10) / Zt)
    (eEsq : Esq = (exp tau / 5 + exp (-tau) / 2 + 12 * exp ((-2) * tau) / 10) / Zt) :
    deriv (fun tau ↦ ((-exp tau) / 5 + exp (-tau) / 2 + 6 * exp ((-2) * tau) / 10) / (exp tau / 5 + exp (-tau) / 2 + 3 * exp ((-2) * tau) / 10)) tau = -(Esq - Emix ^ 2) := by
  subst eEsq eEmix eZt
  have hder : HasDerivAt (fun tau ↦ ((-exp tau) / 5 + exp (-tau) / 2 + 6 * exp ((-2) * tau) / 10) / (exp tau / 5 + exp (-tau) / 2 + 3 * exp ((-2) * tau) / 10)) _ tau :=
    ((((hasDerivAt_id' _).exp.fun_neg.div_const 5).fun_add ((hasDerivAt_id' _).fun_neg.exp.div_const 2)).fun_add ((((hasDerivAt_id' _).const_mul (-2)).exp.const_mul 6).div_const 10)).fun_div ((((hasDerivAt_id' _).exp.div_const 5).fun_add ((hasDerivAt_id' _).fun_neg.exp.div_const 2)).fun_add ((((hasDerivAt_id' _).const_mul (-2)).exp.const_mul 3).div_const 10)) (by positivity)
  rw [hder.deriv]
  field_simp
  ring

/-- For an electron at rho > 0 and z > 0, the sum of its inverse distances from the two nuclei equals 2·xi/(xi² − et²). -/
theorem inverse_nuclear_distance_sum_in_spheroidal_coordinates (rho z rm rp et xi : ℝ) (hrho : 0 < rho) (hz : 0 < z) (hne : rm ≠ 0)
    (hne1 : xi ^ 2 - et ^ 2 ≠ 0) (erm : rm = √(rho ^ 2 + (z - 1) ^ 2))
    (erp : rp = √(rho ^ 2 + (z + 1) ^ 2)) (eet : et = (rp - rm) / 2)
    (exi : xi = (rp + rm) / 2) :
    1 / rp + 1 / rm = 2 * xi / (xi ^ 2 - et ^ 2) := by
  subst exi eet erp erm
  grind

end AlgebraAndCalculusStepsForThe
